import Mathlib

/-!
# Shot noise of a diffusive wire: elastic scattering, hot electrons and phonon cooling

A diffusive wire carries degenerate electrons at lattice temperature T. Its noise is proportional to f(1−f) integrated over energy and position. For elastic scattering the occupation f is mix, interpolating between the contact occupations fa and fb; x is position divided by wire length.

For hot electrons at local temperature Tₑ, with assumed phonon loss ∝ Tₑ⁶−T⁶, heat balance at T = 0 reads d²w/dx² = Λ²(w³−1). Here w = (Tₑ/T∞)², T∞ is the temperature where phonon loss balances Joule heating, Λ measures cooling, and wm is w at the wire's centre. The first integral is (dw/dx)² = 2Λ²(wm−w)g, with g = 1−(wm³+wm²·w+wm·w²+w³)/4.

Near the hot-electron plateau the Fano factor is F ≈ (√3/4)(1+p1/z²−p2·z⁴), where z is the bias, and +p1/z² and −p2·z⁴ are the relative thermal and phonon corrections. The differential Fano factor is d(zF)/dz.
-/

open Real

namespace ShotNoiseOfADiffusiveWire

/-- For the elastic occupation mix = (1−x)·fa + x·fb, the noise integrand mix·(1−mix) equals the contact terms fa(1−fa) and fb(1−fb), weighted by 1−x and x, plus x(1−x)(fa−fb)². -/
theorem elastic_noise_integrand_decomposition (x fa fb mix : ℝ) (hx : 0 < x) (hfa : 0 < fa) (hfb : 0 < fb)
    (emix : mix = (1 - x) * fa + x * fb) :
    mix * (1 - mix) = (1 - x) * fa * (1 - fa) + x * fb * (1 - fb) + x * (1 - x) * (fa - fb) ^ 2 := by
  subst emix
  ring

/-- The derivative of (wm−w)g with respect to w is w³−1, the reduced phonon loss minus Joule heating in the heat balance. -/
theorem first_integral_derivative_eq_cooling_minus_heating (w wm : ℝ) (hw : 0 < w) (hwm : 0 < wm) :
    deriv (fun w ↦ (wm - w) * (1 - (wm ^ 3 + wm ^ 2 * w + wm * w ^ 2 + w ^ 3) / 4)) w = w ^ 3 - 1 := by
  have hder : HasDerivAt (fun w ↦ (wm - w) * (1 - (wm ^ 3 + wm ^ 2 * w + wm * w ^ 2 + w ^ 3) / 4)) _ w :=
    ((hasDerivAt_id' _).const_sub wm).fun_mul (((((((hasDerivAt_id' _).const_mul (wm ^ 2)).const_add (wm ^ 3)).fun_add (((hasDerivAt_id' _).fun_pow 2).const_mul wm)).fun_add ((hasDerivAt_id' _).fun_pow 3)).div_const 4).const_sub 1)
  rw [hder.deriv]
  ring

/-- At wm = 1, the central value in the limit of strong phonon cooling, the expression 2(wm−w)g for (dw/dx)²/Λ² equals (1−w)²(w²+2w+3)/2. -/
theorem first_integral_factorization_at_strong_cooling (w : ℝ) (hw : 0 < w) :
    2 * (1 - w) * (1 - (1 ^ 3 + 1 ^ 2 * w + 1 * w ^ 2 + w ^ 3) / 4) = (1 - w) ^ 2 * (w ^ 2 + 2 * w + 3) / 2 := by
  ring

/-- The derivative of z(1 + p1/z² − p2·z⁴) with respect to the bias z is 1 − p1/z² − 5·p2·z⁴. In passing from this approximate Fano factor to the differential one, the thermal correction changes sign and the phonon correction is multiplied by five. -/
theorem thermal_and_phonon_corrections_to_differential_fano_factor (z p1 p2 : ℝ) (hz : 0 < z) (hp1 : 0 < p1) (hp2 : 0 < p2) :
    deriv (fun z ↦ z * (1 + p1 / z ^ 2 - p2 * z ^ 4)) z = 1 - p1 / z ^ 2 - 5 * p2 * z ^ 4 := by
  have hder : HasDerivAt (fun z ↦ z * (1 + p1 / z ^ 2 - p2 * z ^ 4)) _ z :=
    (hasDerivAt_id' _).fun_mul ((((hasDerivAt_const _ p1).fun_div ((hasDerivAt_id' _).fun_pow 2) (by positivity)).const_add 1).fun_sub (((hasDerivAt_id' _).fun_pow 4).const_mul p2))
  rw [hder.deriv]
  field_simp
  ring

end ShotNoiseOfADiffusiveWire
